import Mathlib

/-!
# Curvature of the Jacobi–Maupertuis metric: the −k/r potential and a model of collinear atom exchange

Orbits of energy E in a potential V of two mass-weighted coordinates are geodesics of the metric 2(E−V)ds², with curvature K = [(E−V)∇²V + |∇V|²]/(4(E−V)³). For V = −kk/r, En is E.

For collinear atoms of masses ma, mb, ma and bond lengths r₁, r₂, cs is the skew angle's cosine; mur and muR are the diatomic and atom–diatom reduced masses. The model's reactant valley is a Morse potential V = Dy², with y = 1−exp(−β(r₂−r₀)) = t·z and t = √(E/D); cub is a cubic in z, vanishing where K's two numerator terms are equal.

Near the saddle, V = V‡ + w2·dₛ² − w1·dₐ², where the bond displacements are dₛ ± dₐ. With Δ = E−V‡ > 0, p = w1·dₐ²/Δ. At the saddle, kk instead means χ = (ωₛ²−ωₐ²)/(ωₛ²+ωₐ²), with ωₛ the symmetric-stretch and ωₐ the barrier angular frequency.
-/

open Real

namespace CurvatureOfTheJacobiMaupertuisMetric

/-- For the attractive potential −kk/r at positive energy, the curvature −kk·En/(4(En·r + kk)³) has, at r = 0, the derivative with respect to r equal to −En/(4kk²) times −3En/kk. -/
theorem inverse_distance_curvature_slope_at_centre (kk En : ℝ) (hkk : 0 < kk) (hEn : 0 < En) (hne : 4 * (En * 0 + kk) ^ 3 ≠ 0) :
    deriv (fun r ↦ (-kk) * En / (4 * (En * r + kk) ^ 3)) 0 = (-En) / (4 * kk ^ 2) * ((-3) * En / kk) := by
  have hder : HasDerivAt (fun r ↦ (-kk) * En / (4 * (En * r + kk) ^ 3)) _ 0 :=
    (hasDerivAt_const _ ((-kk) * En)).fun_div (((((hasDerivAt_id' _).const_mul En).add_const kk).fun_pow 3).const_mul 4) (by positivity)
  rw [hder.deriv]
  field_simp
  ring

/-- With cs = ma/(ma + mb), the diatomic reduced mass equals the atom–diatom reduced mass times 1 − cs², the squared sine of the skew angle. -/
theorem reduced_mass_ratio_eq_sin_sq_skew_angle (ma mb cs muR mur : ℝ) (hma : 0 < ma) (hmb : 0 < mb) (ecs : cs = ma / (ma + mb))
    (emuR : muR = ma * (ma + mb) / (2 * ma + mb)) (emur : mur = ma * mb / (ma + mb)) :
    mur = muR * (1 - cs ^ 2) := by
  subst emur emuR ecs
  field_simp
  ring

/-- The cosine of the skew angle divided by the diatomic reduced mass is the inverse mass of the central atom. -/
theorem cos_skew_angle_div_reduced_mass_eq_inv_central_mass (ma mb cs mur : ℝ) (hma : 0 < ma) (hmb : 0 < mb) (ecs : cs = ma / (ma + mb))
    (emur : mur = ma * mb / (ma + mb)) :
    cs / mur = 1 / mb := by
  subst emur ecs
  field_simp

/-- The dimensionless curvature of the Morse valley at y = t·z, divided by its floor value 1/(2t⁴), equals (1 + z² − t·z(3 + z²) + 2t²z²)/(1 − z²)³ away from the turning lines z = ±1. -/
theorem morse_valley_curvature_relative_to_floor (t z : ℝ) (ht : 0 < t) (hne : 2 * (t ^ 2 - (t * z) ^ 2) ^ 3 ≠ 0)
    (hne1 : (1 - z ^ 2) ^ 3 ≠ 0) :
    2 * t ^ 4 * ((1 - t * z) * ((t * z) ^ 2 - 2 * t ^ 2 * (t * z) + t ^ 2) / (2 * (t ^ 2 - (t * z) ^ 2) ^ 3)) = (1 + z ^ 2 - t * z * (3 + z ^ 2) + 2 * t ^ 2 * z ^ 2) / (1 - z ^ 2) ^ 3 := by
  field_simp
  ring

/-- In the Morse valley, the Laplacian term minus the gradient term of the curvature's numerator is, with a common factor removed, (t² − y²)(1 − 2y) − 2(1 − y)y². At y = t·z this expression equals t² times the cubic 1 − 3z² − 2t·z(1 − 2z²). -/
theorem morse_laplacian_minus_gradient_term_eq_cubic (t z cub : ℝ) (ht : 0 < t) (ecub : cub = 1 - 3 * z ^ 2 - 2 * t * z * (1 - 2 * z ^ 2)) :
    (t ^ 2 - (t * z) ^ 2) * (1 - 2 * (t * z)) - 2 * (1 - t * z) * (t * z) ^ 2 = t ^ 2 * cub := by
  subst ecub
  ring

/-- The coefficient muR·(1 − cs) of the squared rate of change of dₐ in the kinetic energy equals ma/(1 + 2ma/mb). -/
theorem antisymmetric_stretch_kinetic_coefficient (ma mb cs muR : ℝ) (hma : 0 < ma) (hmb : 0 < mb) (ecs : cs = ma / (ma + mb))
    (emuR : muR = ma * (ma + mb) / (2 * ma + mb)) :
    muR * (1 - cs) = ma / (1 + 2 * ma / mb) := by
  subst emuR ecs
  field_simp
  ring

/-- For kk = χ > 0, the profile (kk + p)/(1 + p)³ of the curvature along the line dₛ = 0 across the quadratic barrier has the derivative 1 − 3kk with respect to p at p = 0. -/
theorem barrier_curvature_profile_slope_at_saddle (kk : ℝ) (hkk : 0 < kk) (hne : (1 + 0) ^ 3 ≠ 0) :
    deriv (fun p ↦ (kk + p) / (1 + p) ^ 3) 0 = 1 - 3 * kk := by
  have hder : HasDerivAt (fun p ↦ (kk + p) / (1 + p) ^ 3) _ 0 :=
    ((hasDerivAt_id' _).const_add kk).fun_div (((hasDerivAt_id' _).const_add 1).fun_pow 3) (by positivity)
  rw [hder.deriv]
  ring

/-- The saddle curvature times Δ², given by (w2 − (1 + 2ρ)·w1)/(4ma) with the mass ratio ρ = ma/mb, equals −w1/(2mb) times 1 − ρc/ρ, where ρc = (w2 − w1)/(2w1). -/
theorem saddle_curvature_in_terms_of_critical_mass_ratio (w1 w2 ma mb : ℝ) (hw1 : 0 < w1) (hw2 : 0 < w2) (hma : 0 < ma) (hmb : 0 < mb) :
    (w2 - (1 + 2 * ma / mb) * w1) / (4 * ma) = (-w1) / (2 * mb) * (1 - (w2 - w1) / (2 * w1) * mb / ma) := by
  field_simp
  ring

end CurvatureOfTheJacobiMaupertuisMetric
